import Mathlib

/-!
# Hole motion in crossed electric and magnetic fields

A hole of charge q > 0 and isotropic mass m moves without scattering in uniform fields, the electric field E along +x and the magnetic field B along +z, with E, B > 0. Here om = qB/m is the cyclotron frequency, u = E/B is the drift speed, and vx and vy are the velocity components along x and y. The acceleration has the components om·(u + vy) along x and −om·vx along y. For a hole starting at rest, the velocity at time t after the start is vx = u·sin(om·t), vy = −u·(1 − cos(om·t)). Where vy + u > 0, the azimuth arctan(vx/(vy + u)) is the angle of the velocity point (vx, vy) about the centre (0, −u), measured from the +y direction towards +x.
-/

open Real

namespace HoleMotionInCrossedElectricAnd

/-- The time derivative of vx = u·sin(om·t) equals the x-acceleration om·(u + vy) with vy = −u·(1 − cos(om·t)). -/
theorem deriv_vx_from_rest_eq_acceleration_x (u om t : ℝ) (hu : 0 < u) (hom : 0 < om) (ht : 0 < t) :
    deriv (fun t ↦ u * sin (om * t)) t = om * (u - u * (1 - cos (om * t))) := by
  have hder : HasDerivAt (fun t ↦ u * sin (om * t)) _ t :=
    ((hasDerivAt_id' _).const_mul om).sin.const_mul u
  rw [hder.deriv]
  ring

/-- The time derivative of vy = −u·(1 − cos(om·t)) equals the y-acceleration −om·vx with vx = u·sin(om·t). -/
theorem deriv_vy_from_rest_eq_acceleration_y (u om t : ℝ) (hu : 0 < u) (hom : 0 < om) (ht : 0 < t) :
    deriv (fun t ↦ (-u) * (1 - cos (om * t))) t = (-om) * u * sin (om * t) := by
  have hder : HasDerivAt (fun t ↦ (-u) * (1 - cos (om * t))) _ t :=
    (((hasDerivAt_id' _).const_mul om).cos.const_sub 1).const_mul (-u)
  rw [hder.deriv]
  ring

/-- For positive vx and vy, the acceleration components times the corresponding partial derivatives of the azimuth arctan(vx/(vy + u)) add up to the cyclotron frequency om. -/
theorem azimuth_rate_eq_cyclotron_frequency (u om vx vy : ℝ) (hu : 0 < u) (hom : 0 < om) (hvx : 0 < vx) (hvy : 0 < vy) :
    om * (u + vy) * deriv (fun vx ↦ arctan (vx / (vy + u))) vx - om * vx * deriv (fun vy ↦ arctan (vx / (vy + u))) vy = om := by
  have hder1 : HasDerivAt (fun vx ↦ arctan (vx / (vy + u))) _ vx :=
    ((hasDerivAt_id' _).div_const (vy + u)).arctan
  have hder2 : HasDerivAt (fun vy ↦ arctan (vx / (vy + u))) _ vy :=
    ((hasDerivAt_const _ vx).fun_div ((hasDerivAt_id' _).add_const u) (by positivity)).arctan
  rw [hder1.deriv, hder2.deriv]
  field_simp
  ring

end HoleMotionInCrossedElectricAnd
